import Mathlib

/-!
# Electron-temperature dependence of branching in a two-channel model of NF₃ dissociation

Electron impact dissociates NF₃, assumed at rest, into NF₂ + F (channel a, threshold Ea) or NF + 2F (channel b, threshold Eb). The electrons are Maxwellian, with mass m, kinetic energy x and temperature T, expressed as an energy. The cross sections vanish below threshold and are sa·(1 − Ea/x) and sb·(1 − Eb/x) above it. The thresholds and the high-energy limits sa, sb are independent of T.

The ratio of rate coefficients, a to b, is then ρ = (sa/sb)·exp(w/T), where w = Eb − Ea. Step cross sections, equal to sa and sb above threshold, multiply ρ by (T + Ea)/(T + Eb). The theorems take these ratios as given. In an alternative model that counts electrons reaching a surface around the molecule, u is the velocity component along the inward normal. All variables are positive.
-/

open Real

namespace ElectronTemperatureDependenceOfBranchingIn

/-- The logarithm of the branching ratio ρ = (sa/sb)·exp((Eb − Ea)/T) has the derivative −(Eb − Ea)/T² with respect to the electron temperature T. -/
theorem log_branching_ratio_temperature_slope (T Ea Eb sa sb : ℝ) (hT : 0 < T) (hEa : 0 < Ea) (hEb : 0 < Eb) (hsa : 0 < sa)
    (hsb : 0 < sb) :
    deriv (fun T ↦ log (sa / sb * exp ((Eb - Ea) / T))) T = (-(Eb - Ea)) / T ^ 2 := by
  have hder : HasDerivAt (fun T ↦ log (sa / sb * exp ((Eb - Ea) / T))) _ T :=
    (((hasDerivAt_const _ (Eb - Ea)).fun_div (hasDerivAt_id' _) (by positivity)).exp.const_mul (sa / sb)).log (by positivity)
  rw [hder.deriv]
  field_simp
  ring

/-- For the one-dimensional Maxwellian g(u) = √(m/(2πT))·exp(−mu²/(2T)) and u > 0, the flux integrand u·g(u) equals −(T/m)·dg/du. -/
theorem normal_flux_integrand_is_total_derivative (T m u : ℝ) (hT : 0 < T) (hm : 0 < m) (hu : 0 < u) :
    (-(T / m)) * deriv (fun u ↦ √(m / (2 * π * T)) * exp ((-m) * u ^ 2 / (2 * T))) u = u * √(m / (2 * π * T)) * exp ((-m) * u ^ 2 / (2 * T)) := by
  have hder : HasDerivAt (fun u ↦ √(m / (2 * π * T)) * exp ((-m) * u ^ 2 / (2 * T))) _ u :=
    ((((hasDerivAt_id' _).fun_pow 2).const_mul (-m)).div_const (2 * T)).exp.const_mul (√(m / (2 * π * T)))
  rw [hder.deriv]
  field_simp
  ring

/-- At fixed electron energy x, the Maxwellian velocity distribution Φ = (m/(2πT))^(3/2)·exp(−x/T) has the derivative Φ·(x − 3T/2)/T² with respect to T. -/
theorem maxwellian_temperature_derivative (x T m : ℝ) (hx : 0 < x) (hT : 0 < T) (hm : 0 < m) :
    deriv (fun T ↦ (√(m / (2 * π * T))) ^ 3 * exp ((-x) / T)) T = (√(m / (2 * π * T))) ^ 3 * exp ((-x) / T) * (x - 3 * T / 2) / T ^ 2 := by
  have hder : HasDerivAt (fun T ↦ (√(m / (2 * π * T))) ^ 3 * exp ((-x) / T)) _ T :=
    ((((hasDerivAt_const _ m).fun_div ((hasDerivAt_id' _).const_mul (2 * π)) (by positivity)).sqrt (by positivity)).fun_pow 3).fun_mul ((hasDerivAt_const _ (-x)).fun_div (hasDerivAt_id' _) (by positivity)).exp
  rw [hder.deriv]
  grind

/-- The logarithm of the branching ratio for step cross sections, written without the constant factor sa/sb, has the derivative −(Eb − Ea)/T² + (Eb − Ea)/((T + Ea)(T + Eb)) with respect to T. -/
theorem step_cross_section_log_ratio_temperature_slope (T Ea Eb : ℝ) (hT : 0 < T) (hEa : 0 < Ea) (hEb : 0 < Eb) :
    deriv (fun T ↦ log (exp ((Eb - Ea) / T) * (T + Ea) / (T + Eb))) T = (-(Eb - Ea)) / T ^ 2 + (Eb - Ea) / ((T + Ea) * (T + Eb)) := by
  have hder : HasDerivAt (fun T ↦ log (exp ((Eb - Ea) / T) * (T + Ea) / (T + Eb))) _ T :=
    ((((hasDerivAt_const _ (Eb - Ea)).fun_div (hasDerivAt_id' _) (by positivity)).exp.fun_mul ((hasDerivAt_id' _).add_const Ea)).fun_div ((hasDerivAt_id' _).add_const Eb) (by positivity)).log (by positivity)
  rw [hder.deriv]
  field_simp
  ring

/-- With ρ = (sa/sb)·exp(w/T), the number of F atoms released per dissociation is Y = 1 + 1/(1 + ρ). Its derivative with respect to T is w/T² times the product of the two branching fractions, 1 − 1/(1 + ρ) and 1/(1 + ρ). -/
theorem fluorine_yield_temperature_slope (T sa sb w : ℝ) (hT : 0 < T) (hsa : 0 < sa) (hsb : 0 < sb) (hw : 0 < w) :
    deriv (fun T ↦ 1 + 1 / (1 + sa / sb * exp (w / T))) T = (1 - 1 / (1 + sa / sb * exp (w / T))) * (1 / (1 + sa / sb * exp (w / T))) * w / T ^ 2 := by
  have hder : HasDerivAt (fun T ↦ 1 + 1 / (1 + sa / sb * exp (w / T))) _ T :=
    ((hasDerivAt_const _ 1).fun_div ((((hasDerivAt_const _ w).fun_div (hasDerivAt_id' _) (by positivity)).exp.const_mul (sa / sb)).const_add 1) (by positivity)).const_add 1
  rw [hder.deriv]
  field_simp
  ring

end ElectronTemperatureDependenceOfBranchingIn
